import Mathlib

/-!
# High-temperature expansion of the Ising model: bond factors, ring energy and eight-bond subgraphs

Ising spins ±1 interact in zero field with coupling J > 0 at temperature T; K = J/(k_B T). A bond has Boltzmann factor exp(K) for parallel spins and exp(−K) for opposite spins. Expanding the partition function Z in x = tanh K counts even subgraphs: sets of bonds of which an even number meets at every site.

The following results are taken as given. A ring of twelve spins has Z = (2 cosh K)¹²(1 + x¹²), so its mean energy U satisfies −U/(12J) = x + x¹¹(1 − x²)/(1 + x¹²). On a periodic L × L square lattice with N = L² sites and L ≥ 10, g8 is the number of even subgraphs with eight bonds: 7N single loops and N(N − 5)/2 pairs of unit squares with no common bond. The theorems prove algebraic steps of the expansion.
-/

open Real

namespace HighTemperatureExpansionOfTheIsing

/-- For K > 0, the Boltzmann factor exp(K) of a bond with parallel spins equals cosh K · (1 + tanh K). -/
theorem parallel_bond_factor_eq_cosh_mul_one_add_tanh (K : ℝ) (hK : 0 < K) :
    exp K = cosh K * (1 + tanh K) := by
  simp only [Real.sinh_eq, Real.cosh_eq, Real.tanh_eq_sinh_div_cosh]
  field_simp
  ring

/-- For K > 0, the Boltzmann factor exp(−K) of a bond with opposite spins equals cosh K · (1 − tanh K). -/
theorem opposite_bond_factor_eq_cosh_mul_one_sub_tanh (K : ℝ) (hK : 0 < K) :
    exp (-K) = cosh K * (1 - tanh K) := by
  simp only [Real.sinh_eq, Real.cosh_eq, Real.tanh_eq_sinh_div_cosh]
  field_simp
  ring

/-- For x > 0, the expression x + x¹¹(1 − x²)/(1 + x¹²) for −U/(12J) of the twelve-spin ring equals (x + x¹¹)/(1 + x¹²). -/
theorem twelve_spin_ring_energy_as_single_fraction (x : ℝ) (hx : 0 < x) :
    x + x ^ 11 * (1 - x ^ 2) / (1 + x ^ 12) = (x + x ^ 11) / (1 + x ^ 12) := by
  field_simp
  ring

/-- If g8 is the sum of 7N, for the single loops of eight bonds, and N(N − 5)/2, for the pairs of unit squares with no common bond, then g8 = N(N + 9)/2. -/
theorem eight_bond_loops_and_square_pairs_total (N g8 : ℝ) (hN : 0 < N) (eg8 : g8 = 7 * N + N * (N - 5) / 2) :
    g8 = N * (N + 9) / 2 := by
  subst eg8
  ring

end HighTemperatureExpansionOfTheIsing
